import Mathlib

/-!
# Normal strain and valence-band splitting in m-plane InGaN

A coherent InGaN layer lies on an m-plane side face of a GaN column. Its misfit strains are u, in the face perpendicular to the c axis, and v, along c. The stiffness constants are c11, c12 and c13, and the free surface carries no normal stress.

The second theorem concerns the X,Y valence pair of the bulk material without strain, for wave vectors k perpendicular to c and with the Z state decoupled. Here d is the spin–orbit energy Δ₂ that couples X and Y, g is |A₅|, the magnitude of the dimensionless anisotropic band parameter, and s = ħ²k²/(2m₀), with m₀ the free-electron mass. The two energies lie √(d² + g²s²) above and below their mean. The ratio g·s/√(d² + g²s²) is the linear polarisation degree, for light travelling along c, of the transition between the upper state and an s-like conduction state.
-/

open Real

namespace NormalStrainAndValenceBandSplitting

/-- If the strain along the face normal is −(c12·u + c13·v)/c11, the normal stress on the m-plane face is zero. -/
theorem normal_stress_eq_zero_of_normal_strain (u v c11 c12 c13 : ℝ) (hc11 : 0 < c11) (hc12 : 0 < c12) (hc13 : 0 < c13) :
    c12 * u + c11 * ((-(c12 * u + c13 * v)) / c11) + c13 * v = 0 := by
  field_simp
  ring

/-- The derivative of half the X,Y splitting with respect to s equals g times the linear polarisation degree. -/
theorem deriv_half_splitting_eq_g_mul_polarisation_degree (d g s : ℝ) (hd : 0 < d) (hg : 0 < g) (hs : 0 < s) :
    deriv (fun s ↦ √(d ^ 2 + g ^ 2 * s ^ 2)) s = g * (g * s / √(d ^ 2 + g ^ 2 * s ^ 2)) := by
  have hder : HasDerivAt (fun s ↦ √(d ^ 2 + g ^ 2 * s ^ 2)) _ s :=
    ((((hasDerivAt_id' _).fun_pow 2).const_mul (g ^ 2)).const_add (d ^ 2)).sqrt (by positivity)
  rw [hder.deriv]
  ring

end NormalStrainAndValenceBandSplitting
